import Mathlib

/-!
# Steady hydrogen profile beneath an etched surface of Mg-doped GaN

A plasma etches uniformly Mg-doped GaN, whose planar surface recedes at constant speed vq. In the model, the plasma holds the mobile hydrogen concentration at the surface at Cq. Mobile hydrogen diffuses by Fick's law with constant diffusivity Dq, without drift or molecule formation. Immobile acceptors of density Nq each bind one hydrogen atom instantly and irreversibly, so a sharp front bounds a fully passivated layer. Dq, vq, Cq and Nq are positive, and x is the depth beneath the moving surface.

In the steady state, the mobile hydrogen concentration C in this layer obeys the flux balance −Dq·dC/dx = vq·(C + Nq), with C(0) = Cq. The theorems check the profile C(x) = (Cq + Nq)·exp(−vq·x/Dq) − Nq against these two conditions; prof denotes its value at depth x.
-/

open Real

namespace SteadyHydrogenProfileBeneathAnEtched

/-- At the surface, x = 0, the mobile hydrogen profile takes the value Cq. -/
theorem profile_equals_surface_concentration_at_zero_depth (Dq vq Cq Nq : ℝ) (hDq : 0 < Dq) (hvq : 0 < vq) (hCq : 0 < Cq) (hNq : 0 < Nq) :
    (Cq + Nq) * exp ((-vq) * 0 / Dq) - Nq = Cq := by
  norm_num

/-- For x > 0 the profile satisfies −Dq·dC/dx = vq·(prof + Nq). Within the passivated layer, this equates the inward diffusion flux with the flux of mobile and bound hydrogen that the crystal carries toward the surface. -/
theorem profile_satisfies_steady_flux_balance (x Dq vq Cq Nq prof : ℝ) (hx : 0 < x) (hDq : 0 < Dq) (hvq : 0 < vq) (hCq : 0 < Cq)
    (hNq : 0 < Nq) (eprof : prof = (Cq + Nq) * exp ((-vq) * x / Dq) - Nq) :
    (-Dq) * deriv (fun x ↦ (Cq + Nq) * exp ((-vq) * x / Dq) - Nq) x = vq * (prof + Nq) := by
  subst eprof
  have hder : HasDerivAt (fun x ↦ (Cq + Nq) * exp ((-vq) * x / Dq) - Nq) _ x :=
    ((((hasDerivAt_id' _).const_mul (-vq)).div_const Dq).exp.const_mul (Cq + Nq)).sub_const Nq
  rw [hder.deriv]
  field_simp
  ring

end SteadyHydrogenProfileBeneathAnEtched
